import Mathlib

/-!
# Dose-map correction in a lithography scanner: residual power and gain symmetry

A scanner corrects a sinusoidal linewidth error, the fingerprint, by modulating the dose. The measured map is the fingerprint plus independent zero-mean noise; Ss and Ns are the mean-square amplitudes of fingerprint and noise. The best linear estimate of the fingerprint is the map times w = Ss/(Ss + Ns). The command is a real gain G times the map, and the exposure changes the linewidth linearly, by a real transfer factor h times the command. The residual power is then (1 + hG)²·Ss + (hG)²·Ns. The symbol q = −hG/w is the fraction of the estimated fingerprint that the exposure cancels. The cost is the residual power plus the dimensionless penalty weight Ms times the command power; it is least at G = −w·h/(h² + Ms). The symbol d denotes a positive value of the transfer factor h.
-/

open Real

namespace DoseMapCorrectionInALithography

/-- For positive Ss and Ns and any real q, the residual power (1 − qw)²·Ss + (qw)²·Ns equals Ss·[1 − w + w(1 − q)²], where w = Ss/(Ss + Ns). -/
theorem residual_power_in_terms_of_cancelled_fraction (Ss Ns q : ℝ) (hSs : 0 < Ss) (hNs : 0 < Ns) :
    (1 - q * Ss / (Ss + Ns)) ^ 2 * Ss + (q * Ss / (Ss + Ns)) ^ 2 * Ns = Ss * (1 - Ss / (Ss + Ns) + Ss / (Ss + Ns) * (1 - q) ^ 2) := by
  field_simp
  ring

/-- For a positive transfer factor d and a positive penalty weight Ms, the factor d/(d² + Ms) in the cost-minimising gain is unchanged when d is replaced by Ms/d. -/
theorem gain_factor_equal_for_transfer_factors_with_product_penalty (d Ms : ℝ) (hd : 0 < d) (hMs : 0 < Ms) :
    Ms / d / ((Ms / d) ^ 2 + Ms) = d / (d ^ 2 + Ms) := by
  field_simp
  ring

end DoseMapCorrectionInALithography
